import Mathlib

/-!
# Escape of atoms through a planar surface barrier: turning depth and emitted spectrum

An atom of mass m moves classically, without collisions, through a planar surface layer of width dd. Its potential energy rises from 0 in the solid to the barrier height ub in the vacuum.

In the first theorem the rise is linear, ub·z/dd at distance z from the entrance plane, and v is the outward normal velocity component at entry. Within the layer, z = v·t − ub·t²/(2·m·dd) at time t. If the normal energy m·v²/2 is below ub, the atom turns back at t = v·m·dd/ub.

In the second theorem, ep is the kinetic energy in the vacuum and ε = ep + ub the energy inside. For isotropic outward velocities, the fraction 1 − ub/ε of the flux escapes. An internal outward flux per unit energy K/ε², with K constant, then gives the emitted spectrum K·ep/(ep + ub)³.
-/

open Real

namespace EscapeOfAtomsThroughAPlanar

/-- For a linear barrier, the position v·t − ub·t²/(2·m·dd) at the turning time t = v·m·dd/ub equals the layer width dd times the ratio of the initial normal kinetic energy m·v²/2 to the barrier height ub. -/
theorem turning_depth_in_linear_barrier (m v ub dd : ℝ) (hm : 0 < m) (hv : 0 < v) (hub : 0 < ub) (hdd : 0 < dd) :
    v * (v * m * dd / ub) - ub * (v * m * dd / ub) ^ 2 / (2 * m * dd) = dd * (m * v ^ 2 / 2) / ub := by
  field_simp
  ring

/-- For positive ub and ep, the shape ep/(ep + ub)³ of the emitted spectrum has the derivative (ub − 2·ep)/(ep + ub)⁴ with respect to the vacuum kinetic energy ep. -/
theorem derivative_of_emitted_spectrum_shape (ub ep : ℝ) (hub : 0 < ub) (hep : 0 < ep) :
    deriv (fun ep ↦ ep / (ep + ub) ^ 3) ep = (ub - 2 * ep) / (ep + ub) ^ 4 := by
  have hder : HasDerivAt (fun ep ↦ ep / (ep + ub) ^ 3) _ ep :=
    (hasDerivAt_id' _).fun_div (((hasDerivAt_id' _).add_const ub).fun_pow 3) (by positivity)
  rw [hder.deriv]
  field_simp
  ring

end EscapeOfAtomsThroughAPlanar
